import Mathlib

/-!
# Ginzburg–Landau screening at a superconductor surface beyond the weak-field approximation

A vortex-free isotropic superconductor (penetration depth λ, coherence length ξ, critical field B_c) fills x > 0 in a parallel field B₀; x is depth in units of λ. The order parameter has amplitude f = 1 + u, and a is the gauge-invariant vector potential in units of √2·B_c·λ. The Ginzburg–Landau free-energy density, in units of B_c²/μ₀, is (1 − f²)²/2 + f²a² plus gradient terms, without surface energy. Varying it gives a″ = f²a and f″ = r²f(f² − 1 + a²)/2, where primes mean d/dx and r = √2·λ/ξ is the ratio of the amplitude and magnetic screening masses. The boundary conditions are f′(0) = 0, a′(0) = b = B₀/(√2·B_c), and u, a → 0 at infinity. For small b, u = b²u₂ + … and a = −b·exp(−x) + b³a₃ + …; the last two theorems differentiate explicit expressions for u₂ and a₃.
-/

open Real

namespace GinzburgLandauScreeningAtASuperconductor

/-- With f = 1 + u, the non-gradient part of the free-energy density equals the quadratic terms 2u² + a² plus the higher-order terms 2ua² + 2u³ + u²a² + u⁴/2. -/
theorem free_energy_nongradient_part_expansion (u a : ℝ) :
    (1 - (1 + u) ^ 2) ^ 2 / 2 + (1 + u) ^ 2 * a ^ 2 = 2 * u ^ 2 + a ^ 2 + 2 * u * a ^ 2 + 2 * u ^ 3 + u ^ 2 * a ^ 2 + u ^ 4 / 2 := by
  ring

/-- At fixed amplitude f, half the derivative of the non-gradient free-energy density with respect to a equals f²a, the right-hand side of the field equation for a. -/
theorem half_deriv_nongradient_energy_wrt_vector_potential (a f : ℝ) :
    deriv (fun a ↦ (1 - f ^ 2) ^ 2 / 2 + f ^ 2 * a ^ 2) a / 2 = f ^ 2 * a := by
  have hder : HasDerivAt (fun a ↦ (1 - f ^ 2) ^ 2 / 2 + f ^ 2 * a ^ 2) _ a :=
    (((hasDerivAt_id' _).fun_pow 2).const_mul (f ^ 2)).const_add ((1 - f ^ 2) ^ 2 / 2)
  rw [hder.deriv]
  ring

/-- For r > 0 and r ≠ 2, the amplitude correction u₂(x) = −r(r·exp(−2x) − 2·exp(−rx))/(2(r² − 4)) has zero slope at the surface, stated as 1 + u₂′(0) = 1. -/
theorem second_order_amplitude_correction_zero_surface_slope (r : ℝ) (hr : 0 < r) (hne : 2 * (r ^ 2 - 4) ≠ 0) :
    1 + deriv (fun x ↦ (-r) * (r * exp ((-2) * x) - 2 * exp ((-r) * x)) / (2 * (r ^ 2 - 4))) 0 = 1 := by
  have hder : HasDerivAt (fun x ↦ (-r) * (r * exp ((-2) * x) - 2 * exp ((-r) * x)) / (2 * (r ^ 2 - 4))) _ 0 :=
    (((((hasDerivAt_id' _).const_mul (-2)).exp.const_mul r).fun_sub (((hasDerivAt_id' _).const_mul (-r)).exp.const_mul 2)).const_mul (-r)).div_const (2 * (r ^ 2 - 4))
  rw [hder.deriv]
  ring

/-- For r > 0 and r ≠ 2, the vector-potential correction a₃(x), the given combination of exp(−3x), exp(−(r + 1)x) and exp(−x), has zero slope at the surface, stated as 1 + a₃′(0) = 1. -/
theorem third_order_vector_potential_correction_zero_surface_slope (r : ℝ) (hr : 0 < r) (hne : r ^ 2 - 4 ≠ 0) :
    1 + deriv (fun x ↦ r / (r ^ 2 - 4) * (r * exp ((-3) * x) / 8 - 2 * exp ((-(r + 1)) * x) / (r * (r + 2)) + ((-3) * r / 8 + 2 * (r + 1) / (r * (r + 2))) * exp (-x))) 0 = 1 := by
  have hder : HasDerivAt (fun x ↦ r / (r ^ 2 - 4) * (r * exp ((-3) * x) / 8 - 2 * exp ((-(r + 1)) * x) / (r * (r + 2)) + ((-3) * r / 8 + 2 * (r + 1) / (r * (r + 2))) * exp (-x))) _ 0 :=
    ((((((hasDerivAt_id' _).const_mul (-3)).exp.const_mul r).div_const 8).fun_sub ((((hasDerivAt_id' _).const_mul (-(r + 1))).exp.const_mul 2).div_const (r * (r + 2)))).fun_add ((hasDerivAt_id' _).fun_neg.exp.const_mul ((-3) * r / 8 + 2 * (r + 1) / (r * (r + 2))))).const_mul (r / (r ^ 2 - 4))
  rw [hder.deriv]
  ring

end GinzburgLandauScreeningAtASuperconductor
